import Mathlib

/-!
# Doped fraction and resistance of a memristive cell

A memristive cell has a doped fraction x, which changes with the charge passed through the cell. The model sets the derivative of x with respect to charge to f(x)/k, where the window f(x) is x(1−x) or, in the Joglekar form, 4x(1−x). The resistance of the cell is a·x + b·(1−x).

Here q is the charge passed since the start, and p is the doped fraction at the start, where q = 0. The charge scale k is D²/(μa), with cell thickness D and ion mobility μ. X is the doped fraction at charge q for the window x(1−x), and XJ is the one for the Joglekar window. The resistance is a when the cell is fully doped and b when it is undoped.
-/

open Real

namespace DopedFractionAndResistanceOfA

/-- The doped fraction X = 1/(1 + ((1−p)/p)·exp(−q/k)) has the derivative X(1−X)/k with respect to the charge q. -/
theorem deriv_doped_fraction_eq_window_div_charge_scale (q k p X : ℝ) (hq : 0 < q) (hk : 0 < k) (hp : 0 < p)
    (hne : 1 + (1 - p) / p * exp ((-q) / k) ≠ 0)
    (eX : X = 1 / (1 + (1 - p) / p * exp ((-q) / k))) :
    deriv (fun q ↦ 1 / (1 + (1 - p) / p * exp ((-q) / k))) q = X * (1 - X) / k := by
  subst eX
  have hder : HasDerivAt (fun q ↦ 1 / (1 + (1 - p) / p * exp ((-q) / k))) _ q :=
    (hasDerivAt_const _ 1).fun_div ((((hasDerivAt_id' _).fun_neg.div_const k).exp.const_mul ((1 - p) / p)).const_add 1) hne
  rw [hder.deriv]
  grind

/-- At the start, the undoped resistance minus the cell resistance, divided by the cell resistance minus the fully doped resistance, equals the ratio p/(1−p) of doped to undoped fraction. -/
theorem resistance_difference_ratio_eq_doped_to_undoped_ratio (p a b : ℝ) (hp : 0 < p) (ha : 0 < a) (hb : 0 < b) (hne : a * p + b * (1 - p) - a ≠ 0)
    (hne1 : 1 - p ≠ 0) :
    (b - (a * p + b * (1 - p))) / (a * p + b * (1 - p) - a) = p / (1 - p) := by
  field_simp
  ring

/-- The doped fraction XJ = 1/(1 + ((1−p)/p)·exp(−4q/k)) has the derivative 4·XJ(1−XJ)/k with respect to the charge q. -/
theorem deriv_doped_fraction_eq_joglekar_window_div_charge_scale (q k p XJ : ℝ) (hq : 0 < q) (hk : 0 < k) (hp : 0 < p)
    (hne : 1 + (1 - p) / p * exp ((-4) * q / k) ≠ 0)
    (eXJ : XJ = 1 / (1 + (1 - p) / p * exp ((-4) * q / k))) :
    deriv (fun q ↦ 1 / (1 + (1 - p) / p * exp ((-4) * q / k))) q = 4 * XJ * (1 - XJ) / k := by
  subst eXJ
  have hder : HasDerivAt (fun q ↦ 1 / (1 + (1 - p) / p * exp ((-4) * q / k))) _ q :=
    (hasDerivAt_const _ 1).fun_div (((((hasDerivAt_id' _).const_mul (-4)).div_const k).exp.const_mul ((1 - p) / p)).const_add 1) hne
  rw [hder.deriv]
  grind

end DopedFractionAndResistanceOfA
